import Mathlib

/-!
# Dissolution of a CoSi₂ particle in silicon: interface gradient and capillarity

An isolated spherical CoSi₂ particle dissolves in silicon by cobalt diffusion. The solution is dilute, the interface is in local equilibrium, and the far cobalt concentration b lies below the flat-interface solubility C_eq.

In the first theorem, q is the particle radius, x the distance from its centre, and g = C_eq − b the undersaturation. Without capillarity, the quasi-steady concentration profile is b + g·q/x.

Capillarity raises the interface concentration to C_eq·exp(y), where y = ℓ/q and ℓ is the capillary length. In the second theorem, sg = b/C_eq is the saturation ratio. The relative shortening of the particle's lifetime is a weighted average of (exp(y) − 1)/(exp(y) − sg) over the radii passed through. The auxiliary function h(y) = y·(exp(y) − sg) − (1 − sg)·(exp(y) − 1) serves to compare this fraction with y/(1 − sg).
-/

open Real

namespace DissolutionOfACosiParticleIn

/-- For positive q, g and b, the derivative of the quasi-steady profile b + g·q/x with respect to the distance x, taken at the particle surface x = q, is −g/q: minus the undersaturation divided by the radius. -/
theorem quasi_steady_concentration_gradient_at_interface (q g b : ℝ) (hq : 0 < q) (hg : 0 < g) (hb : 0 < b) :
    deriv (fun x ↦ b + g * q / x) q = (-g) / q := by
  have hder : HasDerivAt (fun x ↦ b + g * q / x) _ q :=
    ((hasDerivAt_const _ (g * q)).fun_div (hasDerivAt_id' _) (by positivity)).const_add b
  rw [hder.deriv]
  field_simp
  ring

/-- For positive y and a fixed positive saturation ratio sg, the auxiliary function h(y) = y·(exp(y) − sg) − (1 − sg)·(exp(y) − 1) has the derivative sg·(exp(y) − 1) + y·exp(y) with respect to y. -/
theorem derivative_of_capillarity_auxiliary_function (y sg : ℝ) (hy : 0 < y) (hsg : 0 < sg) :
    deriv (fun y ↦ y * (exp y - sg) - (1 - sg) * (exp y - 1)) y = sg * (exp y - 1) + y * exp y := by
  have hder : HasDerivAt (fun y ↦ y * (exp y - sg) - (1 - sg) * (exp y - 1)) _ y :=
    ((hasDerivAt_id' _).fun_mul ((hasDerivAt_id' _).exp.sub_const sg)).fun_sub (((hasDerivAt_id' _).exp.sub_const 1).const_mul (1 - sg))
  rw [hder.deriv]
  ring

end DissolutionOfACosiParticleIn
